import Mathlib

/-!
# Depth scatter of an atomic layer etch with chamber memory

In atomic layer etching of SiO₂, the chamber walls are modelled as remembering earlier cycles. Each cycle's depth deviation is r times the previous one plus an independent kick of variance Q, with |r| < 1 and stationary variance V = Q/(1−r²). The depth after N cycles has variance V·F(N,r), where F(N,r) = gN − 2r(1−r^N)/(1−r)² and g = (1+r)/(1−r). Neglecting end effects gives VgN. After a chamber clean that restores the mean state, a block of m cycles has variance V·G(m,r), where G(m,r) = F(m,r) − r²(1−r^m)²/(1−r)².

The variable x is r, taken positive, except in the theorem on half-size cycles. There x = √r is the correlation between successive cycles when twice as many are run, each with half the duration and variance V/4, at fixed wall memory time.
-/

open Real

namespace DepthScatterOfAnAtomicLayer

/-- For r = x, the factor g/(1−r²) equals 1/(1−r)². This is Vg/Q, the depth variance per cycle in units of the kick variance when end effects are neglected. -/
theorem long_run_variance_gain_per_kick (x : ℝ) (hx : 0 < x) (hne : (1 - x) * (1 - x ^ 2) ≠ 0) (hne1 : (1 - x) ^ 2 ≠ 0) :
    (1 + x) / ((1 - x) * (1 - x ^ 2)) = 1 / (1 - x) ^ 2 := by
  grind

/-- With g′ = (1+x)/(1−x) for half-size cycles and g = (1+x²)/(1−x²) for the original ones, the ratio g′/(2g) equals 1 − (1−x)²/(2(1+x²)). This is the ratio of new to original depth variance at fixed wall memory time when end effects are neglected. -/
theorem half_size_cycles_variance_ratio_estimate (x : ℝ) (hx : 0 < x) (hne : 2 * (1 + x ^ 2) / (1 - x ^ 2) ≠ 0) (hne1 : 1 - x ≠ 0)
    (hne2 : 1 - x ^ 2 ≠ 0) :
    (1 + x) / (1 - x) / (2 * (1 + x ^ 2) / (1 - x ^ 2)) = 1 - (1 - x) ^ 2 / (2 * (1 + x ^ 2)) := by
  field_simp
  ring

/-- For r = x, the variance factor F(1,r) of a stationary block of one cycle equals 1, so the block's variance V·F(1,r) is V. -/
theorem stationary_single_cycle_variance_factor_eq_one (x : ℝ) (hx : 0 < x) (hne : 1 - x ≠ 0) (hne1 : (1 - x) ^ 2 ≠ 0) :
    (1 + x) / (1 - x) - 2 * x * (1 - x) / (1 - x) ^ 2 = 1 := by
  field_simp
  ring

/-- For r = x, the variance factor G(1,r) of one cycle following a clean to the mean state equals 1 − r², so its variance V·G(1,r) is the kick variance Q. -/
theorem single_cycle_variance_factor_after_clean_to_mean_state (x : ℝ) (hx : 0 < x) (hne : 1 - x ≠ 0) (hne1 : (1 - x) ^ 2 ≠ 0) :
    (1 + x) / (1 - x) - 2 * x * (1 - x) / (1 - x) ^ 2 - x ^ 2 * (1 - x) ^ 2 / (1 - x) ^ 2 = 1 - x ^ 2 := by
  field_simp
  ring

end DepthScatterOfAnAtomicLayer
